import Mathlib

/-!
# Trap-limited lifetime and diffusion length of defects under an ion beam

An ion beam creates mobile defects uniformly in a crystal, at the rate Gs per volume and time from t = 0, when none are present. They diffuse with coefficient Ds among dilute, stationary spherical traps of capture radius Rs and number density Ns, which exert no force beyond Rs and hold captured defects irreversibly. Each trap captures at its steady rate.

Around one trap, r is the distance from its centre and cb the free-defect concentration far away. At time t the free-defect concentration in the irradiated region is cB, and tau is the free-defect lifetime. Capture on contact is certain, except where a finite surface reaction speed kap is given; aS is then the effective capture radius.

In the last theorem, Ds is instead the constant prefactor of the diffusion coefficient Ds·exp(−Es·b), with migration energy Es and b = 1/(k_B·T).
-/

open Real

namespace TrapLimitedLifetimeAndDiffusionLength

/-- For the concentration profile cb·(1 − Rs/r) around a trap, the inward defect current through a sphere of radius r is 4π·Rs·Ds·cb, whatever the value of r. -/
theorem inward_current_same_through_every_sphere (r Rs Ds cb : ℝ) (hr : 0 < r) (hRs : 0 < Rs) (hDs : 0 < Ds) (hcb : 0 < cb) :
    4 * π * r ^ 2 * Ds * deriv (fun r ↦ cb * (1 - Rs / r)) r = 4 * π * Rs * Ds * cb := by
  have hder : HasDerivAt (fun r ↦ cb * (1 - Rs / r)) _ r :=
    (((hasDerivAt_const _ Rs).fun_div (hasDerivAt_id' _) (by positivity)).const_sub 1).const_mul cb
  rw [hder.deriv]
  field_simp
  ring

/-- The concentration Gs·tau·(1 − exp(−t/tau)) changes at a rate equal to creation by the beam, Gs, minus loss to the traps, cB/tau. -/
theorem defect_buildup_satisfies_rate_equation (t tau Gs cB : ℝ) (ht : 0 < t) (htau : 0 < tau) (hGs : 0 < Gs)
    (ecB : cB = Gs * tau * (1 - exp ((-t) / tau))) :
    deriv (fun t ↦ Gs * tau * (1 - exp ((-t) / tau))) t = Gs - cB / tau := by
  subst ecB
  have hder : HasDerivAt (fun t ↦ Gs * tau * (1 - exp ((-t) / tau))) _ t :=
    (((hasDerivAt_id' _).fun_neg.div_const tau).exp.const_sub 1).const_mul (Gs * tau)
  rw [hder.deriv]
  field_simp
  ring

/-- With aS = kap·Rs²/(Ds + kap·Rs), the relative concentration profile 1 − aS/r meets the reaction condition at the trap's surface: Ds times its slope equals kap times its value there. -/
theorem effective_radius_satisfies_surface_reaction_condition (Rs Ds kap aS : ℝ) (hRs : 0 < Rs) (hDs : 0 < Ds) (hkap : 0 < kap)
    (eaS : aS = Rs * kap * Rs / (Ds + kap * Rs)) :
    Ds * deriv (fun r ↦ 1 - Rs * kap * Rs / (Ds + kap * Rs) / r) Rs = kap * (1 - aS / Rs) := by
  subst eaS
  have hder : HasDerivAt (fun r ↦ 1 - Rs * kap * Rs / (Ds + kap * Rs) / r) _ Rs :=
    ((hasDerivAt_const _ (Rs * kap * Rs / (Ds + kap * Rs))).fun_div (hasDerivAt_id' _) (by positivity)).const_sub 1
  rw [hder.deriv]
  field_simp
  ring

/-- The squared diffusion length for the effective capture radius, 1/(4π·aS·Ns), equals the value for certain capture, 1/(4π·Rs·Ns), multiplied by 1 + Ds/(kap·Rs). -/
theorem diffusion_length_sq_with_uncertain_capture (Rs Ds Ns kap aS : ℝ) (hRs : 0 < Rs) (hDs : 0 < Ds) (hNs : 0 < Ns) (hkap : 0 < kap)
    (eaS : aS = Rs * kap * Rs / (Ds + kap * Rs)) :
    1 / (4 * π * aS * Ns) = (1 + Ds / (kap * Rs)) / (4 * π * Rs * Ns) := by
  subst eaS
  field_simp
  ring

/-- The derivative of the logarithm of the defect lifetime with respect to b = 1/(k_B·T), at fixed capture radius, trap density and diffusion prefactor, is the migration energy Es. -/
theorem log_lifetime_slope_eq_migration_energy (Rs Ds Ns b Es : ℝ) (hRs : 0 < Rs) (hDs : 0 < Ds) (hNs : 0 < Ns) (hb : 0 < b)
    (hEs : 0 < Es) :
    deriv (fun b ↦ log (1 / (4 * π * Rs * Ns * Ds * exp ((-Es) * b)))) b = Es := by
  have hder : HasDerivAt (fun b ↦ log (1 / (4 * π * Rs * Ns * Ds * exp ((-Es) * b)))) _ b :=
    ((hasDerivAt_const _ 1).fun_div (((hasDerivAt_id' _).const_mul (-Es)).exp.const_mul (4 * π * Rs * Ns * Ds)) (by positivity)).log (by positivity)
  rw [hder.deriv]
  field_simp
  ring

end TrapLimitedLifetimeAndDiffusionLength
